import Mathlib

/-!
# Chemical and strain effects on the activation energy of boron diffusion in SiGe films

Dilute boron diffuses in a Si₁₋ₓGeₓ film held coherently on a relaxed Si₁₋yGey substrate. Relaxed lattice parameters are proportional to 1 + f·(germanium fraction). The film's in-plane strain, measured from its own relaxed lattice, is ex, or es = f(y − x) to first order in f. The activation energy is Q = Q0 + q·x + Qp·es, with Q0 for relaxed silicon, chemical coefficient q and strain coefficient Qp. The diffusivity is D0·exp(−b·Q), with b = 1/(k_B·T). A fraction r of the misfit may have relaxed.

In the elastic model of a cubic (001) film with a free surface, C11 and C12 are elastic constants, ep is the in-plane elastic strain, and Yb, Y or Y0 + Y1·x is the biaxial modulus. Activated complexes, n per volume, add the stress-free in-plane strain n·v. Qw is the derivative of energy per volume with respect to n at n = 0.
-/

open Real

namespace ChemicalAndStrainEffectsOnThe

/-- For the diffusivity D0·exp(−b·Q), the negative derivative of its logarithm with respect to b = 1/(k_B·T) is the activation energy Q. -/
theorem arrhenius_slope_eq_activation_energy (x y f q Q0 Qp b D0 es Q : ℝ) (hx : 0 < x) (hy : 0 < y) (hf : 0 < f) (hq : 0 < q)
    (hQ0 : 0 < Q0) (hQp : 0 < Qp) (hb : 0 < b) (hD0 : 0 < D0) (ees : es = f * (y - x))
    (eQ : Q = Q0 + q * x + Qp * es) :
    -deriv (fun b ↦ log (D0 * exp ((-b) * (Q0 + q * x + Qp * (f * (y - x)))))) b = Q := by
  subst eQ ees
  have hder : HasDerivAt (fun b ↦ log (D0 * exp ((-b) * (Q0 + q * x + Qp * (f * (y - x)))))) _ b :=
    (((hasDerivAt_id' _).fun_neg.mul_const (Q0 + q * x + Qp * (f * (y - x)))).exp.const_mul D0).log (by positivity)
  rw [hder.deriv]
  field_simp

/-- The strain given by the ratio of the substrate and film lattice parameters, minus one, equals f(y − x)/(1 + f·x). -/
theorem coherent_strain_from_lattice_parameters (x y f ex : ℝ) (hx : 0 < x) (hy : 0 < y) (hf : 0 < f)
    (eex : ex = (1 + f * y) / (1 + f * x) - 1) :
    ex = f * (y - x) / (1 + f * x) := by
  subst eex
  field_simp
  ring

/-- Written in the two compositions, the activation energy has the coefficient q − f·Qp for the film composition x and f·Qp for the substrate composition y. -/
theorem activation_energy_in_film_and_substrate_composition (x y f q Q0 Qp es Q : ℝ) (hx : 0 < x) (hy : 0 < y) (hf : 0 < f) (hq : 0 < q)
    (hQ0 : 0 < Q0) (hQp : 0 < Qp) (ees : es = f * (y - x)) (eQ : Q = Q0 + q * x + Qp * es) :
    Q = Q0 + (q - f * Qp) * x + f * Qp * y := by
  subst eQ ees
  ring

/-- For coherent films on one substrate composition, the slope of the activation energy against the film composition x is q − f·Qp. -/
theorem activation_energy_slope_at_fixed_substrate (x y f q Q0 Qp : ℝ) (hx : 0 < x) (hy : 0 < y) (hf : 0 < f) (hq : 0 < q) (hQ0 : 0 < Q0)
    (hQp : 0 < Qp) :
    deriv (fun x ↦ Q0 + q * x + Qp * (f * (y - x))) x = q - f * Qp := by
  have hder : HasDerivAt (fun x ↦ Q0 + q * x + Qp * (f * (y - x))) _ x :=
    (((hasDerivAt_id' _).const_mul q).const_add Q0).fun_add ((((hasDerivAt_id' _).const_sub y).const_mul f).const_mul Qp)
  rw [hder.deriv]
  ring

/-- When the substrate composition equals the film composition throughout, the slope of the activation energy against x is the chemical coefficient q. -/
theorem activation_energy_slope_of_relaxed_crystals (x f q Q0 Qp : ℝ) (hx : 0 < x) (hf : 0 < f) (hq : 0 < q) (hQ0 : 0 < Q0) (hQp : 0 < Qp) :
    deriv (fun x ↦ Q0 + q * x + Qp * (f * (x - x))) x = q := by
  have hder : HasDerivAt (fun x ↦ Q0 + q * x + Qp * (f * (x - x))) _ x :=
    (((hasDerivAt_id' _).const_mul q).const_add Q0).fun_add ((((hasDerivAt_id' _).fun_sub (hasDerivAt_id' _)).const_mul f).const_mul Qp)
  rw [hder.deriv]
  ring

/-- For one film composition on varied substrates, the slope of the activation energy against the substrate composition y is f·Qp. -/
theorem activation_energy_slope_at_fixed_film_composition (x y f q Q0 Qp : ℝ) (hx : 0 < x) (hy : 0 < y) (hf : 0 < f) (hq : 0 < q) (hQ0 : 0 < Q0)
    (hQp : 0 < Qp) :
    deriv (fun y ↦ Q0 + q * x + Qp * (f * (y - x))) y = f * Qp := by
  have hder : HasDerivAt (fun y ↦ Q0 + q * x + Qp * (f * (y - x))) _ y :=
    ((((hasDerivAt_id' _).sub_const x).const_mul f).const_mul Qp).const_add (Q0 + q * x)
  rw [hder.deriv]
  ring

/-- With the normal strain −2·C12·ep/C11, the elastic energy per volume of the film is Yb·ep², where Yb = C11 + C12 − 2·C12²/C11. -/
theorem elastic_energy_with_biaxial_modulus (C11 C12 ep Yb : ℝ) (hC11 : 0 < C11) (hC12 : 0 < C12) (hep : 0 < ep)
    (eYb : Yb = C11 + C12 - 2 * C12 ^ 2 / C11) :
    C11 * (2 * ep ^ 2 + ((-2) * C12 * ep / C11) ^ 2) / 2 + C12 * (ep ^ 2 + 2 * ep * ((-2) * C12 * ep / C11)) = Yb * ep ^ 2 := by
  subst eYb
  field_simp
  ring

/-- The derivative of the film's energy per volume with respect to the concentration n of activated complexes, taken at n = 0, is Q0 + q·x − 2·Y·v·f(y − x). -/
theorem activation_energy_from_film_energy (x y f q Q0 v Y Qw : ℝ) (hx : 0 < x) (hy : 0 < y) (hf : 0 < f) (hq : 0 < q)
    (hQ0 : 0 < Q0) (hv : 0 < v) (hY : 0 < Y)
    (eQw : Qw = deriv (fun n ↦ n * (Q0 + q * x) + Y * (f * (y - x) - n * v) ^ 2) 0) :
    Qw = Q0 + q * x - 2 * Y * v * f * (y - x) := by
  subst eQw
  have hder : HasDerivAt (fun n ↦ n * (Q0 + q * x) + Y * (f * (y - x) - n * v) ^ 2) _ 0 :=
    ((hasDerivAt_id' _).mul_const (Q0 + q * x)).fun_add (((((hasDerivAt_id' _).mul_const v).const_sub (f * (y - x))).fun_pow 2).const_mul Y)
  rw [hder.deriv]
  ring

/-- At x = 0, the derivative of the full coherent strain with respect to the film composition is −f(1 + f·y). -/
theorem coherent_strain_slope_at_pure_silicon (y f : ℝ) (hy : 0 < y) (hf : 0 < f) (hne : 1 + f * 0 ≠ 0) :
    deriv (fun x ↦ (1 + f * y) / (1 + f * x) - 1) 0 = (-f) * (1 + f * y) := by
  have hder : HasDerivAt (fun x ↦ (1 + f * y) / (1 + f * x) - 1) _ 0 :=
    ((hasDerivAt_const _ (1 + f * y)).fun_div (((hasDerivAt_id' _).const_mul f).const_add 1) (by positivity)).sub_const 1
  rw [hder.deriv]
  ring

/-- If the biaxial modulus is Y0 + Y1·x, the slope of the activation energy against x at fixed substrate is q + 2(Y0 + Y1·x)·f·v − 2·Y1·v·f(y − x). -/
theorem fixed_substrate_slope_with_composition_dependent_modulus (x y f q Q0 v Y0 Y1 : ℝ) (hx : 0 < x) (hy : 0 < y) (hf : 0 < f) (hq : 0 < q)
    (hQ0 : 0 < Q0) (hv : 0 < v) (hY0 : 0 < Y0) (hY1 : 0 < Y1) :
    deriv (fun x ↦ Q0 + q * x - 2 * (Y0 + Y1 * x) * v * f * (y - x)) x = q + 2 * (Y0 + Y1 * x) * f * v - 2 * Y1 * v * f * (y - x) := by
  have hder : HasDerivAt (fun x ↦ Q0 + q * x - 2 * (Y0 + Y1 * x) * v * f * (y - x)) _ x :=
    (((hasDerivAt_id' _).const_mul q).const_add Q0).fun_sub (((((((hasDerivAt_id' _).const_mul Y1).const_add Y0).const_mul 2).mul_const v).mul_const f).fun_mul ((hasDerivAt_id' _).const_sub y))
  rw [hder.deriv]
  ring

/-- If the biaxial modulus is Y0 + Y1·x and the substrate composition equals the film composition throughout, the slope of the activation energy against x is q. -/
theorem relaxed_slope_with_composition_dependent_modulus (x f q Q0 v Y0 Y1 : ℝ) (hx : 0 < x) (hf : 0 < f) (hq : 0 < q) (hQ0 : 0 < Q0) (hv : 0 < v)
    (hY0 : 0 < Y0) (hY1 : 0 < Y1) :
    deriv (fun x ↦ Q0 + q * x - 2 * (Y0 + Y1 * x) * v * f * (x - x)) x = q := by
  have hder : HasDerivAt (fun x ↦ Q0 + q * x - 2 * (Y0 + Y1 * x) * v * f * (x - x)) _ x :=
    (((hasDerivAt_id' _).const_mul q).const_add Q0).fun_sub (((((((hasDerivAt_id' _).const_mul Y1).const_add Y0).const_mul 2).mul_const v).mul_const f).fun_mul ((hasDerivAt_id' _).fun_sub (hasDerivAt_id' _)))
  rw [hder.deriv]
  ring

/-- When a fraction r of the misfit has relaxed in every film, the slope of the activation energy against x at fixed substrate is q − (1 − r)·f·Qp. -/
theorem fixed_substrate_slope_of_partly_relaxed_films (x y f q Q0 Qp r : ℝ) (hx : 0 < x) (hy : 0 < y) (hf : 0 < f) (hq : 0 < q) (hQ0 : 0 < Q0)
    (hQp : 0 < Qp) (hr : 0 < r) :
    deriv (fun x ↦ Q0 + q * x + Qp * (1 - r) * f * (y - x)) x = q - (1 - r) * f * Qp := by
  have hder : HasDerivAt (fun x ↦ Q0 + q * x + Qp * (1 - r) * f * (y - x)) _ x :=
    (((hasDerivAt_id' _).const_mul q).const_add Q0).fun_add (((hasDerivAt_id' _).const_sub y).const_mul (Qp * (1 - r) * f))
  rw [hder.deriv]
  ring

end ChemicalAndStrainEffectsOnThe
